import Mathlib

/-!
# Self-trapping barrier of an electron with short-range lattice coupling in three dimensions

An electron of effective mass ms in an isotropic parabolic band moves in a classical, static, three-dimensional medium of stiffness Ks. A local distortion dl shifts the band edge by Ds·dl (Ds is the deformation potential, taken positive) and stores Ks·dl²/2 per volume. The probability density is rho = |ψ|². The radius R, written x, is defined by 1/R³ = ∫|ψ|⁴ d³r. With the distortion relaxed, the total energy at fixed shape of ψ, measured from the undistorted band edge, is E(R) = As/R² − Bs/R³: confinement cost minus relaxation gain. Here As = qs·hs²/(2·ms), Bs = Ds²/(2·Ks), hs is ħ, and qs = R²∫|∇ψ|² d³r depends only on the shape. The self-trapping barrier has radius R* = 3·Bs/(2·As) and height W = E(R*). Finally, ys = R*/R, and ks rescales the measure of size to ks·R.
-/

open Real

namespace SelfTrappingBarrierOfAnElectron

/-- The interaction and elastic energy densities add up to the square (Ks/2)·(dl + Ds·rho/Ks)² minus the term Ds²·rho²/(2·Ks), which does not contain the distortion. -/
theorem distortion_energy_density_completed_square (Ds Ks rho dl : ℝ) (hDs : 0 < Ds) (hKs : 0 < Ks) (hrho : 0 < rho) :
    Ds * dl * rho + Ks * dl ^ 2 / 2 = Ks / 2 * (dl + Ds * rho / Ks) ^ 2 - Ds ^ 2 * rho ^ 2 / (2 * Ks) := by
  field_simp
  ring

/-- At the relaxed distortion dl = −Ds·rho/Ks, the interaction energy density is −2 times the relaxation energy density Ds²·rho²/(2·Ks). -/
theorem interaction_density_at_relaxed_distortion (Ds Ks rho : ℝ) (hDs : 0 < Ds) (hKs : 0 < Ks) (hrho : 0 < rho) :
    Ds * ((-Ds) * rho / Ks) * rho = (-2) * Ds ^ 2 * rho ^ 2 / (2 * Ks) := by
  ring

/-- At the relaxed distortion dl = −Ds·rho/Ks, the elastic energy density equals the relaxation energy density Ds²·rho²/(2·Ks). -/
theorem elastic_density_at_relaxed_distortion (Ds Ks rho : ℝ) (hDs : 0 < Ds) (hKs : 0 < Ks) (hrho : 0 < rho) :
    Ks * ((-Ds) * rho / Ks) ^ 2 / 2 = Ds ^ 2 * rho ^ 2 / (2 * Ks) := by
  field_simp

/-- At fixed shape, the derivative of the relaxed energy with respect to the radius x > 0 is (3·Bs − 2·As·x)/x⁴. -/
theorem relaxed_energy_derivative_in_radius (x As Bs : ℝ) (hx : 0 < x) (hAs : 0 < As) (hBs : 0 < Bs) :
    deriv (fun x ↦ As / x ^ 2 - Bs / x ^ 3) x = (3 * Bs - 2 * As * x) / x ^ 4 := by
  have hder : HasDerivAt (fun x ↦ As / x ^ 2 - Bs / x ^ 3) _ x :=
    ((hasDerivAt_const _ As).fun_div ((hasDerivAt_id' _).fun_pow 2) (by positivity)).fun_sub ((hasDerivAt_const _ Bs).fun_div ((hasDerivAt_id' _).fun_pow 3) (by positivity))
  rw [hder.deriv]
  field_simp
  ring

/-- At the radius R* = 3·Bs/(2·As), the kinetic (confinement) energy is 4·As³/(9·Bs²). -/
theorem kinetic_energy_at_barrier_radius (As Bs : ℝ) (hAs : 0 < As) (hBs : 0 < Bs) :
    As / (3 * Bs / (2 * As)) ^ 2 = 4 * As ^ 3 / (9 * Bs ^ 2) := by
  field_simp
  ring

/-- At the radius R*, the energy gained by lattice relaxation is 8·As³/(27·Bs²). -/
theorem relaxation_energy_at_barrier_radius (As Bs : ℝ) (hAs : 0 < As) (hBs : 0 < Bs) :
    Bs / (3 * Bs / (2 * As)) ^ 3 = 8 * As ^ 3 / (27 * Bs ^ 2) := by
  field_simp
  ring

/-- At the radius R*, the relaxed total energy is W = 4·As³/(27·Bs²). -/
theorem total_energy_at_barrier_radius (As Bs : ℝ) (hAs : 0 < As) (hBs : 0 < Bs) :
    As / (3 * Bs / (2 * As)) ^ 2 - Bs / (3 * Bs / (2 * As)) ^ 3 = 4 * As ^ 3 / (27 * Bs ^ 2) := by
  field_simp
  ring

/-- At the radius R = R*/ys, the relaxed energy is W·(3·ys² − 2·ys³). -/
theorem relaxed_energy_in_reduced_inverse_radius (As Bs ys : ℝ) (hAs : 0 < As) (hBs : 0 < Bs) (hys : 0 < ys) :
    As / (3 * Bs / (2 * As * ys)) ^ 2 - Bs / (3 * Bs / (2 * As * ys)) ^ 3 = 4 * As ^ 3 / (27 * Bs ^ 2) * (3 * ys ^ 2 - 2 * ys ^ 3) := by
  field_simp
  ring

/-- The difference between barrier height and relaxed energy in units of W, 1 − (3·ys² − 2·ys³), factorises as (1 − ys)²·(1 + 2·ys). -/
theorem reduced_energy_gap_to_barrier_factorises (ys : ℝ) (hys : 0 < ys) :
    1 - (3 * ys ^ 2 - 2 * ys ^ 3) = (1 - ys) ^ 2 * (1 + 2 * ys) := by
  ring

/-- Replacing As by ks²·As and Bs by ks³·Bs, as happens when size is measured by ks·R, leaves the ratio As³/Bs² in the barrier height unchanged. -/
theorem barrier_ratio_invariant_under_radius_rescaling (As Bs ks : ℝ) (hAs : 0 < As) (hBs : 0 < Bs) (hks : 0 < ks) :
    (ks ^ 2 * As) ^ 3 / (ks ^ 3 * Bs) ^ 2 = As ^ 3 / Bs ^ 2 := by
  field_simp

/-- With As = qs·hs²/(2·ms) and Bs = Ds²/(2·Ks), the barrier height 4·As³/(27·Bs²) equals (2·qs³/27)·hs⁶·Ks²/(ms³·Ds⁴). -/
theorem barrier_height_in_medium_constants (qs ms hs Ds Ks : ℝ) (hqs : 0 < qs) (hms : 0 < ms) (hhs : 0 < hs) (hDs : 0 < Ds)
    (hKs : 0 < Ks) :
    4 * (qs * hs ^ 2 / (2 * ms)) ^ 3 / (27 * (Ds ^ 2 / (2 * Ks)) ^ 2) = 2 * qs ^ 3 / 27 * hs ^ 6 * Ks ^ 2 / (ms ^ 3 * Ds ^ 4) := by
  field_simp
  ring

/-- At R = R*, the kinetic energy As/R² and the interaction energy −2·Bs/R³ add up to −4·As³/(27·Bs²), that is, to −W. -/
theorem electronic_energy_at_barrier_radius_is_minus_barrier_height (As Bs : ℝ) (hAs : 0 < As) (hBs : 0 < Bs) :
    As / (3 * Bs / (2 * As)) ^ 2 - 2 * Bs / (3 * Bs / (2 * As)) ^ 3 = (-4) * As ^ 3 / (27 * Bs ^ 2) := by
  field_simp
  ring

end SelfTrappingBarrierOfAnElectron
